import Mathlib

/-!
# Signed mean frequency of quadrupole absorption for trapped 2D electrons in a magnetic field

Noninteracting spinless electrons of mass m move in a plane, in a parabolic trap of frequency ω₀ and a uniform perpendicular field with cyclotron frequency ωc>0. With Ω=√(ω₀²+ωc²/4) and λ²=ħ/(mΩ), the mode frequencies are wp=Ω+ωc/2 and wm=Ω−ωc/2, so wp−wm=ωc. The electron number nn is treated as a real variable. The electrons fill the orbitals with no wp quantum and lq=0,…,nn−1 quanta of wm, assuming (nn−1)·wm<wp.

The following is taken as given: the quadrupole probe (x+iy)² and its adjoint excite counterclockwise lines at 2wp and wp−wm and a clockwise line at 2wm, with summed squared matrix elements 2nn·λ⁴, 2nn(nn−1)·λ⁴ and 2nn²·λ⁴ respectively. A line's weight is its frequency times its summed squared matrix element. The signed mean frequency is the weighted mean of the line frequencies, counting clockwise ones as negative. The theorems check algebraic steps.
-/

open Real

namespace SignedMeanFrequencyOfQuadrupoleAbsorption

/-- For the orbital lq, in units of ħ, the canonical angular momentum −lq and the field term (wp−wm)(lq+1)/(wp+wm) add up to the kinetic angular momentum (wp−(2lq+1)·wm)/(wp+wm). -/
theorem orbital_kinetic_angular_momentum_in_mode_frequencies (wp wm lq : ℝ) (hwp : 0 < wp) (hwm : 0 < wm) :
    (-lq) + (wp - wm) * (lq + 1) / (wp + wm) = (wp - (2 * lq + 1) * wm) / (wp + wm) := by
  field_simp
  ring

/-- In units of λ⁴, the weights of the three quadrupole lines add up to 2nn(nn+1)(wp+wm). -/
theorem quadrupole_line_weights_sum (wp wm nn : ℝ) (hwp : 0 < wp) (hwm : 0 < wm) (hnn : 0 < nn) :
    2 * nn * 2 * wp + 2 * nn * (nn - 1) * (wp - wm) + 2 * nn ^ 2 * 2 * wm = 2 * nn * (nn + 1) * (wp + wm) := by
  ring

/-- The signed mean frequency of the three quadrupole lines equals the cyclotron frequency wp−wm plus the shift 2(wp−nn·wm)/(nn+1). -/
theorem quadrupole_signed_mean_eq_cyclotron_plus_shift (wp wm nn : ℝ) (hwp : 0 < wp) (hwm : 0 < wm) (hnn : 0 < nn) :
    (8 * nn * wp ^ 2 + 2 * nn * (nn - 1) * (wp - wm) ^ 2 - 8 * nn ^ 2 * wm ^ 2) / (2 * nn * (nn + 1) * (wp + wm)) = wp - wm + 2 * (wp - nn * wm) / (nn + 1) := by
  field_simp
  ring

/-- When nn increases by one, the expression 2(wp−nn·wm)/(nn+1) for the shift of the signed mean from the cyclotron frequency changes by the negative amount −2(wp+wm)/((nn+1)(nn+2)). -/
theorem quadrupole_shift_change_on_adding_one_electron (wp wm nn : ℝ) (hwp : 0 < wp) (hwm : 0 < wm) (hnn : 0 < nn) :
    2 * (wp - (nn + 1) * wm) / (nn + 2) - 2 * (wp - nn * wm) / (nn + 1) = (-2) * (wp + wm) / ((nn + 1) * (nn + 2)) := by
  field_simp
  ring

end SignedMeanFrequencyOfQuadrupoleAbsorption
